import Mathlib

/-!
# The Hund term of an lⁿ configuration

A subshell of orbital quantum number l holds n electrons sharing one radial function (LS coupling, ħ=1). The Hund term has highest spin S, then highest orbital momentum L. Representing orbital m by z^(l−m) makes states polynomials in one bookkeeping variable per electron; total degree d gives M_L = nl−d, and L₊ is the sum of all partial derivatives. With a=n/2+s spins up and b=n/2−s down, antisymmetry forces degree at least a(a−1)/2 + b(b−1)/2. Here s is the spin projection M_S; in the energy theorem, s is S and lam is L. The variables z1, z2, z3 belong to the spin-up electrons of oxygen 2p⁴. Two p electrons with spins sᵢ and orbital momenta lᵢ interact through F⁽⁰⁾ − f(5 + 12 s₁·s₂ + 3 l₁·l₂), where F⁽⁰⁾ and F⁽²⁾=25f are Slater integrals. All variables in the theorems are positive reals.
-/

open Real

namespace TheHundTermOfAnL

/-- With a = n/2 + s spins up and b = n/2 − s spins down, the orbital projection at the minimal degree, nl − a(a−1)/2 − b(b−1)/2, equals n(4l+2−n)/4 − s². -/
theorem orbital_projection_at_minimal_degree (l n s : ℝ) (hl : 0 < l) (hn : 0 < n) (hs : 0 < s) :
    n * l - (n / 2 + s) * (n / 2 + s - 1) / 2 - (n / 2 - s) * (n / 2 - s - 1) / 2 = n * (4 * l + 2 - n) / 4 - s ^ 2 := by
  ring

/-- The three partial derivatives of (z2 − z1)(z3 − z1)(z3 − z2), the polynomial of the Hund state of oxygen 2p⁴, sum to zero: L₊ applied to it gives zero. -/
theorem raising_operator_annihilates_oxygen_hund_polynomial (z1 z2 z3 : ℝ) (hz1 : 0 < z1) (hz2 : 0 < z2) (hz3 : 0 < z3) :
    deriv (fun z1 ↦ (z2 - z1) * (z3 - z1) * (z3 - z2)) z1 + deriv (fun z2 ↦ (z2 - z1) * (z3 - z1) * (z3 - z2)) z2 = -deriv (fun z3 ↦ (z2 - z1) * (z3 - z1) * (z3 - z2)) z3 := by
  have hder1 : HasDerivAt (fun z1 ↦ (z2 - z1) * (z3 - z1) * (z3 - z2)) _ z1 :=
    (((hasDerivAt_id' _).const_sub z2).fun_mul ((hasDerivAt_id' _).const_sub z3)).mul_const (z3 - z2)
  have hder2 : HasDerivAt (fun z2 ↦ (z2 - z1) * (z3 - z1) * (z3 - z2)) _ z2 :=
    (((hasDerivAt_id' _).sub_const z1).mul_const (z3 - z1)).fun_mul ((hasDerivAt_id' _).const_sub z3)
  have hder3 : HasDerivAt (fun z3 ↦ (z2 - z1) * (z3 - z1) * (z3 - z2)) _ z3 :=
    (((hasDerivAt_id' _).sub_const z1).const_mul (z2 - z1)).fun_mul ((hasDerivAt_id' _).sub_const z2)
  rw [hder1.deriv, hder2.deriv, hder3.deriv]
  ring

/-- For ν = 4l + 2 − n holes and spin S = ν/2, the orbital angular momentum n(4l+2−n)/4 − S² equals ν(2l+1−ν)/2. -/
theorem hund_orbital_momentum_in_terms_of_holes (l n : ℝ) (hl : 0 < l) (hn : 0 < n) :
    n * (4 * l + 2 - n) / 4 - ((4 * l + 2 - n) / 2) ^ 2 = (4 * l + 2 - n) * (2 * l + 1 - (4 * l + 2 - n)) / 2 := by
  ring

/-- In the energy of a pⁿ term with spin S = s and orbital momentum L = lam, the coefficient of f given by the sums over pairs, −5n(n−1)/2 − 6[S(S+1) − 3n/4] − (3/2)[L(L+1) − 2n], equals (5/2)n(4−n) − 6S(S+1) − (3/2)L(L+1). -/
theorem p_subshell_term_energy_coefficient (n s lam : ℝ) (hn : 0 < n) (hs : 0 < s) (hlam : 0 < lam) :
    (-5) * n * (n - 1) / 2 - 6 * (s * (s + 1) - 3 * n / 4) - 3 * (lam * (lam + 1) - 2 * n) / 2 = 5 * n * (4 - n) / 2 - 6 * s * (s + 1) - 3 * lam * (lam + 1) / 2 := by
  ring

end TheHundTermOfAnL
